import Mathlib

/-!
# Resonant group delay and loss of a racetrack resonator

A racetrack resonator couples to a bus waveguide through a lossless coupler with real through amplitude t. One turn takes time T_R and multiplies the field by a·exp(iφ). The amplitudes t and a lie between 0 and 1; they and T_R are frequency-independent across one resonance.

On resonance, for t ≠ a, the group delay is τ = T_R·a(1−t²)/[(a−t)(1−at)]. The symbol ss denotes (a−t)/(1−at), which is minus the resonant field transmission, and M = ss² is the resonant power transmission. The combination G = |τ|√M/(1−M) equals T_R·a/(1−a²), independent of t. The symbol g is the dimensionless product FG, where F = 1/T_R is the free spectral range. The amplitude loss exponent per turn, x = −ln a, is then arsinh(1/(2g)).

These relations are taken as given; the theorems are algebra and calculus steps based on them.
-/

open Real

namespace ResonantGroupDelayAndLossOf

/-- For a lossless ring, a = 1, the expression a(1−t²)/[(a−t)(1−at)] for the resonant delay in units of T_R reduces to (1+t)/(1−t), provided t ≠ 1. -/
theorem delay_factor_of_lossless_ring (t : ℝ) (ht : 0 < t) (hne : (1 - t) * (1 - 1 * t) ≠ 0) (hne1 : 1 - t ≠ 0) :
    1 * (1 - t ^ 2) / ((1 - t) * (1 - 1 * t)) = (1 + t) / (1 - t) := by
  field_simp
  ring

/-- With ss = (a−t)/(1−at) and nonzero denominators, the ratio (1+ss)/(1−ss) is the product of (1+a)/(1−a), which depends only on the loss, and (1−t)/(1+t), which depends only on the coupler. -/
theorem transmission_ratio_factors_into_loss_and_coupling (a t ss : ℝ) (ha : 0 < a) (ht : 0 < t) (hne : 1 - a * t ≠ 0) (hne1 : 1 - ss ≠ 0)
    (hne2 : (1 - a) * (1 + t) ≠ 0) (ess : ss = (a - t) / (1 - a * t)) :
    (1 + ss) / (1 - ss) = (1 + a) * (1 - t) / ((1 - a) * (1 + t)) := by
  subst ess
  grind

/-- For M > 0 and M ≠ 1, the logarithm of √M/(1−M), the factor multiplying |τ| in G, has derivative (1+M)/[2M(1−M)] with respect to the power transmission M. -/
theorem log_derivative_of_transmission_factor (M : ℝ) (hM : 0 < M) (hne : 1 - M ≠ 0) (hne1 : 2 * M * (1 - M) ≠ 0) :
    deriv (fun M ↦ log (√M / (1 - M))) M = (1 + M) / (2 * M * (1 - M)) := by
  have hder : HasDerivAt (fun M ↦ log (√M / (1 - M))) _ M :=
    (((hasDerivAt_id' _).sqrt (by positivity)).fun_div ((hasDerivAt_id' _).const_sub 1) hne).log (by positivity)
  rw [hder.deriv]
  field_simp
  rw [Real.sq_sqrt (by positivity)]
  ring

/-- For g > 0, the loss exponent x = arsinh(1/(2g)) has derivative −tanh(x)/g with respect to g = FG. -/
theorem derivative_of_loss_exponent (g : ℝ) (hg : 0 < g) :
    deriv (fun g ↦ arsinh (1 / (2 * g))) g = (-tanh (arsinh (1 / (2 * g)))) / g := by
  have hder : HasDerivAt (fun g ↦ arsinh (1 / (2 * g))) _ g :=
    ((hasDerivAt_const _ 1).fun_div ((hasDerivAt_id' _).const_mul 2) (by positivity)).arsinh
  rw [hder.deriv]
  simp
  ring

end ResonantGroupDelayAndLossOf
